import Mathlib

/-!
# Second-harmonic gain in nonlinear electron resonance heating: algebraic identities

A capacitive discharge is modelled as one sheath (voltage quadratic in its charge, V₀ at the mean charge) in series with an inductive, resistive bulk, driven by V₁cos(ωt+φ) plus a bias. ω₀ is the series resonance frequency, ν the electron momentum-transfer frequency.

Symbols: us and vs are values of u = (2ω/ω₀)²; gs = γ = ν/ω₀; rs = ρ = ν/(2ω); fs = f = V₁/(2V₀); am = α and c₂ are the fundamental and complex second-harmonic charge amplitudes divided by the mean charge; zs = z = |c₂|²/(24γ); Hs = H(u) = 1/((1−u)²+γ²u) is the response factor.

The gain G = 4|c₂|²/α² is the ratio of second-harmonic to fundamental dissipated power. Premises, not proved here: the leading-order gain is α²H(u)/4, or f²H(u)H(u/4)/4 at prescribed voltage; near u = 1, for small amplitude and weak damping, the resonant equation (1−u+α²/5+|c₂|²/24+iγ)c₂ = −α²/4 holds.
-/

open Real

namespace SecondHarmonicGainInNonlinearElectron

/-- The response factor satisfies H(1/u) = u²H(u) for positive u and γ. -/
theorem response_factor_reciprocal_symmetry (gs vs : ℝ) (hgs : 0 < gs) (hvs : 0 < vs)
    (hne : (1 - 1 / vs) ^ 2 + gs ^ 2 * (1 / vs) ≠ 0) (hne1 : (1 - vs) ^ 2 + gs ^ 2 * vs ≠ 0) :
    1 / ((1 - 1 / vs) ^ 2 + gs ^ 2 * (1 / vs)) = vs ^ 2 * (1 / ((1 - vs) ^ 2 + gs ^ 2 * vs)) := by
  field_simp
  ring

/-- The inverse response factor can be written as 1/H = (u − (1 − γ²/2))² + γ²(1 − γ²/4). -/
theorem inverse_response_completed_square (us gs Hs : ℝ) (hus : 0 < us) (hgs : 0 < gs) (hne : (1 - us) ^ 2 + gs ^ 2 * us ≠ 0)
    (hne1 : Hs ≠ 0) (eHs : Hs = 1 / ((1 - us) ^ 2 + gs ^ 2 * us)) :
    1 / Hs = (us - (1 - gs ^ 2 / 2)) ^ 2 + gs ^ 2 * (1 - gs ^ 2 / 4) := by
  subst eHs
  field_simp
  ring

/-- The inverse response factor is u times the sum of a damping term γ² and a detuning term (1−u)²/u. -/
theorem inverse_response_as_damping_plus_detuning (us gs Hs : ℝ) (hus : 0 < us) (hgs : 0 < gs) (hne : (1 - us) ^ 2 + gs ^ 2 * us ≠ 0)
    (hne1 : Hs ≠ 0) (eHs : Hs = 1 / ((1 - us) ^ 2 + gs ^ 2 * us)) :
    1 / Hs = us * (gs ^ 2 + (1 - us) ^ 2 / us) := by
  subst eHs
  field_simp
  ring

/-- The expression x²/((x−1)² + ρ²), which is the response factor in terms of the electron density ratio x = 1/u, takes the value 1 + 1/ρ² at x = 1 + ρ². -/
theorem response_factor_value_at_peak_density (rs : ℝ) (hrs : 0 < rs) (hne : (1 + rs ^ 2 - 1) ^ 2 + rs ^ 2 ≠ 0) :
    (1 + rs ^ 2) ^ 2 / ((1 + rs ^ 2 - 1) ^ 2 + rs ^ 2) = 1 + 1 / rs ^ 2 := by
  field_simp
  ring

/-- At gain G = 96/5, with |c₂|² = Gα²/4, the two nonlinear detunings |c₂|²/24 and α²/5 are equal. -/
theorem nonlinear_detunings_equal_at_gain_96_over_5 (am : ℝ) (ham : 0 < am) :
    96 / 5 * am ^ 2 / 4 / 24 = am ^ 2 / 5 := by
  ring

/-- For |c₂| = α²/(4γ), the amplitude the resonant equation gives at zero total detuning, the detuning |c₂|²/24 equals α⁴/(384γ²). -/
theorem second_harmonic_detuning_at_resonant_amplitude (gs am : ℝ) (hgs : 0 < gs) (ham : 0 < am) :
    (am ^ 2 / (4 * gs)) ^ 2 / 24 = am ^ 4 / (384 * gs ^ 2) := by
  ring

/-- With |c₂|² = 24γz, the expression 16|c₂|²(γ² + (|c₂|²/24)²) equals 384γ³z(1+z²). This is the expression that the resonant equation sets equal to α⁴ at the tuning u = 1 + α²/5. -/
theorem resonant_squared_modulus_as_cubic_in_z (gs zs : ℝ) (hgs : 0 < gs) (hzs : 0 < zs) :
    16 * 24 * gs * zs * (gs ^ 2 + (24 * gs * zs / 24) ^ 2) = 384 * gs ^ 3 * zs * (1 + zs ^ 2) := by
  ring

/-- The squared gain (96γz)²/α⁴ equals (24/γ)z/(1+z²) when α⁴ is replaced by 384γ³z(1+z²), its value at the tuning u = 1 + α²/5. -/
theorem squared_gain_with_amplitude_eliminated (gs zs : ℝ) (hgs : 0 < gs) (hzs : 0 < zs) :
    (96 * gs * zs) ^ 2 / (384 * gs ^ 3 * zs * (1 + zs ^ 2)) = 24 / gs * zs / (1 + zs ^ 2) := by
  field_simp
  ring

/-- The saturation parameter α⁴/(384γ³) equals γ/24 at α = 2γ, the amplitude at which the leading-order gain at u = 1 is one. -/
theorem saturation_parameter_at_equal_heating (gs : ℝ) (hgs : 0 < gs) :
    (2 * gs) ^ 4 / (384 * gs ^ 3) = gs / 24 := by
  field_simp
  ring

/-- At u = 1, the leading-order gain at prescribed voltage, f²H(1)H(1/4)/4, equals (2f/(3γ))²/(1 + 4γ²/9). -/
theorem prescribed_voltage_gain_at_resonance (gs fs : ℝ) (hgs : 0 < gs) (hfs : 0 < fs) (hne : (1 - 1) ^ 2 + gs ^ 2 * 1 ≠ 0)
    (hne1 : (1 - 1 / 4) ^ 2 + gs ^ 2 * 1 / 4 ≠ 0) :
    fs ^ 2 / 4 * (1 / ((1 - 1) ^ 2 + gs ^ 2 * 1)) * (1 / ((1 - 1 / 4) ^ 2 + gs ^ 2 * 1 / 4)) = (2 * fs / (3 * gs)) ^ 2 / (1 + 4 * gs ^ 2 / 9) := by
  field_simp
  ring

end SecondHarmonicGainInNonlinearElectron
